import Mathlib

/-!
# Electric forces on a dielectric liquid in a capacitor

A linear, lossless liquid of relative permittivity ep lies under air of permittivity 1; e0 is the vacuum permittivity. Et and En are the tangential and normal fields just inside the liquid surface. Tin and Tout are the normal Maxwell stresses inside and outside, without pressure and electrostriction.

In the horizontal capacitor, a plate at height Ls carries free charge density sg, and a counter-electrode at depth bs in the liquid carries −sg. The flat liquid surface is at height hs.

In the vertical capacitor, each plate has a solid coat of thickness ts and relative permittivity eis. ds is the distance between the coats, Vs the voltage (rms if alternating) and ws the liquid's weight per volume. cws and cas are the capacitances per plate area with liquid and with air in the gap. Virtual work gives the mean rise (cws − cas)·Vs²/(2·ws·ds).
-/

open Real

namespace ElectricForcesOnADielectricLiquid

/-- The normal Maxwell stress just outside the liquid surface exceeds that just inside by e0·(ep − 1)·(Et² + ep·En²)/2. -/
theorem maxwell_stress_jump_at_liquid_surface (e0 ep Et En Tin Tout : ℝ) (he0 : 0 < e0) (hep : 0 < ep) (hEt : 0 < Et) (hEn : 0 < En)
    (eTin : Tin = e0 * ep * (En ^ 2 - (Et ^ 2 + En ^ 2) / 2))
    (eTout : Tout = e0 * ((ep * En) ^ 2 - (Et ^ 2 + (ep * En) ^ 2) / 2)) :
    Tout - Tin = e0 * (ep - 1) * (Et ^ 2 + ep * En ^ 2) / 2 := by
  subst eTout eTin
  ring

/-- At fixed charge density, minus the derivative of the field energy per area with respect to the surface height hs is (ep − 1)·sg²/(2·e0·ep). -/
theorem surface_force_from_field_energy_at_fixed_charge (e0 ep sg Ls bs hs : ℝ) (he0 : 0 < e0) (hep : 0 < ep) (hsg : 0 < sg) (hLs : 0 < Ls)
    (hbs : 0 < bs) (hhs : 0 < hs) :
    -deriv (fun hs ↦ sg ^ 2 / (2 * e0) * (Ls - hs + (bs + hs) / ep)) hs = (ep - 1) * sg ^ 2 / (2 * e0 * ep) := by
  have hder : HasDerivAt (fun hs ↦ sg ^ 2 / (2 * e0) * (Ls - hs + (bs + hs) / ep)) _ hs :=
    (((hasDerivAt_id' _).const_sub Ls).fun_add (((hasDerivAt_id' _).const_add bs).div_const ep)).const_mul (sg ^ 2 / (2 * e0))
  rw [hder.deriv]
  field_simp
  ring

/-- With the capacitances of the layers in series inserted, the mean rise between the coated plates becomes e0·(ep − 1)·Vs²/(2·ws·(ds + 2·ep·ts/eis)·(ds + 2·ts/eis)). -/
theorem mean_rise_between_coated_plates (e0 ep ds ts eis Vs ws cas cws : ℝ) (he0 : 0 < e0) (hep : 0 < ep) (hds : 0 < ds)
    (hts : 0 < ts) (heis : 0 < eis) (hVs : 0 < Vs) (hws : 0 < ws)
    (ecas : cas = 1 / (ds / e0 + 2 * ts / (e0 * eis)))
    (ecws : cws = 1 / (ds / (e0 * ep) + 2 * ts / (e0 * eis))) :
    (cws - cas) * Vs ^ 2 / (2 * ws * ds) = e0 * (ep - 1) * Vs ^ 2 / (2 * ws * (ds + 2 * ep * ts / eis) * (ds + 2 * ts / eis)) := by
  subst ecws ecas
  field_simp
  ring

end ElectricForcesOnADielectricLiquid
